import Mathlib

/-!
# Bond counting and excess Gibbs energy in a regular solution

Atoms A and B, such as Si and Ge, randomly occupy a shared lattice of N sites without surfaces, each site having q nearest neighbours. The mole fraction of A is x, that of B is 1 − x. At zero pressure, the enthalpy is taken as the sum of the nearest-neighbour pair energies uAA, uBB and uAB. These do not depend on composition and are counted from separated atoms, so each is minus the corresponding bond strength.

For amounts nA and nB in moles, the excess Gibbs energy relative to the pure crystals is W·nA·nB/(nA + nB), with purely configurational, ideal mixing entropy. Here W is the regular-solution parameter, equal to the Avogadro constant times q·(uAB − (uAA + uBB)/2).
-/

open Real

namespace BondCountingAndExcessGibbsEnergy

/-- The numbers of A–A, B–B and A–B bonds under random occupation add up to qN/2, the total number of bonds in the lattice. -/
theorem bond_counts_sum_to_total (x q N : ℝ) (hx : 0 < x) (hq : 0 < q) (hN : 0 < N) :
    q * N * x ^ 2 / 2 + q * N * (1 - x) ^ 2 / 2 + q * N * x * (1 - x) = q * N / 2 := by
  ring

/-- The bond enthalpy of the random mixture minus that of the pure crystals equals qNx(1 − x) times the difference between the A–B pair energy and the mean of the A–A and B–B pair energies. -/
theorem mixing_enthalpy_from_pair_energies (x q N uAA uBB uAB : ℝ) (hx : 0 < x) (hq : 0 < q) (hN : 0 < N) :
    q * N * x ^ 2 / 2 * uAA + q * N * (1 - x) ^ 2 / 2 * uBB + q * N * x * (1 - x) * uAB - q * N / 2 * (x * uAA + (1 - x) * uBB) = q * N * x * (1 - x) * (uAB - (uAA + uBB) / 2) := by
  ring

end BondCountingAndExcessGibbsEnergy
